import Mathlib

/-!
# Sulfur vacancies in MoS₂ under H₂/H₂S: a two-site model

Two independent sulfur sites of a model MoS₂ layer, one basal and one at the edge, are in equilibrium with an ideal-gas mixture: S(site) + H₂ ⇌ vacancy + H₂S. The sites bind no hydrogen, and their free energies are pressure-independent.

P is the total pressure, p0 the standard pressure, yH and yS the mole fractions of H₂ and H₂S, and th = k_B·T. Per site, dh is the standard reaction enthalpy and dsr = Δs/k_B the standard reaction entropy divided by k_B.

With r = p(H₂)/p(H₂S), a site with equilibrium constant K = exp(dsr − dh/th) has vacancy fraction K·r/(1 + K·r). Kb and Ke are the basal and edge constants. Writing the mean of the two vacancy fractions in the same form defines the apparent constant K_app = (Kb + Ke + 2·Kb·Ke·r)/(2 + (Kb + Ke)·r). All variables are taken positive.
-/

open Real

namespace SulfurVacanciesInMosUnderH

/-- At fixed temperature and gas composition, the free-energy cost of one vacancy, dh − th·dsr + th·ln(yS·P/p0) − th·ln(yH·P/p0), has zero derivative with respect to the total pressure P. -/
theorem vacancy_cost_deriv_total_pressure_eq_zero (P yH yS p0 th dh dsr : ℝ) (hP : 0 < P) (hyH : 0 < yH) (hyS : 0 < yS) (hp0 : 0 < p0)
    (hth : 0 < th) (hdh : 0 < dh) (hdsr : 0 < dsr) :
    deriv (fun P ↦ dh - th * dsr + th * log (yS * P / p0) - th * log (yH * P / p0)) P = 0 := by
  have hder : HasDerivAt (fun P ↦ dh - th * dsr + th * log (yS * P / p0) - th * log (yH * P / p0)) _ P :=
    ((((((hasDerivAt_id' _).const_mul yS).div_const p0).log (by positivity)).const_mul th).const_add (dh - th * dsr)).fun_sub (((((hasDerivAt_id' _).const_mul yH).div_const p0).log (by positivity)).const_mul th)
  rw [hder.deriv]
  field_simp
  ring

/-- At fixed Kb and Ke, the derivative of the apparent equilibrium constant K_app with respect to the gas ratio r is −(Ke − Kb)²/(2 + (Kb + Ke)·r)². -/
theorem apparent_constant_deriv_gas_ratio (Kb Ke r : ℝ) (hKb : 0 < Kb) (hKe : 0 < Ke) (hr : 0 < r) :
    deriv (fun r ↦ (Kb + Ke + 2 * Kb * Ke * r) / (2 + (Kb + Ke) * r)) r = (-(Ke - Kb) ^ 2) / (2 + (Kb + Ke) * r) ^ 2 := by
  have hder : HasDerivAt (fun r ↦ (Kb + Ke + 2 * Kb * Ke * r) / (2 + (Kb + Ke) * r)) _ r :=
    (((hasDerivAt_id' _).const_mul (2 * Kb * Ke)).const_add (Kb + Ke)).fun_div (((hasDerivAt_id' _).const_mul (Kb + Ke)).const_add 2) (by positivity)
  rw [hder.deriv]
  ring

end SulfurVacanciesInMosUnderH
